import Mathlib

/-!
# Cumulant expansion of a free energy difference and occupancy limits of a cell model

A classical canonical system has potential energy U₀ + λΔU. Let K(t) = ln⟨exp(tΔU)⟩₀, averaged at λ = 0. The free energy difference between λ = 1 and λ = 0 is ΔA = −K(−β)/β (Zwanzig's formula), and ⟨ΔU⟩₁ = K′(−β). At λ = 0 the weight exp(−βΔU) has relative variance exp[K(−2β) − 2K(−β)] − 1. Below, b is β = 1/(k_BT), and g1, g2, g3 are the cumulants κ₁, κ₂, κ₃ in K(t) = κ₁t + κ₂t²/2 + κ₃t³/6 + ….

In a cell model of a liquid's dispersion tail, independent cells are occupied with probability p and empty with probability q = 1 − p. An occupied cell adds −εu to ΔU (well depth ε, tail shape u). A cell's log-average weight is ln(q + p·exp(t)), where t now means βλεu. The differentiation variable a stands for p or q, as indicated.
-/

open Real

namespace CumulantExpansionOfAFreeEnergy

/-- With K truncated after third order, Zwanzig's expression −K(−β)/β equals κ₁ − βκ₂/2 + β²κ₃/6. This is stated for positive β, κ₁, κ₂ and κ₃. -/
theorem free_energy_from_three_cumulants (b g1 g2 g3 : ℝ) (hb : 0 < b) (hg1 : 0 < g1) (hg2 : 0 < g2) (hg3 : 0 < g3) :
    (-(g1 * (-b) + g2 * (-b) ^ 2 / 2 + g3 * (-b) ^ 3 / 6)) / b = g1 - b * g2 / 2 + b ^ 2 * g3 / 6 := by
  field_simp
  ring

/-- With K truncated after third order, its derivative with respect to t at t = −β, the expression for ⟨ΔU⟩₁, equals κ₁ − βκ₂ + β²κ₃/2. This is stated for positive β, κ₁, κ₂ and κ₃. -/
theorem mean_perturbation_energy_from_three_cumulants (b g1 g2 g3 : ℝ) (hb : 0 < b) (hg1 : 0 < g1) (hg2 : 0 < g2) (hg3 : 0 < g3) :
    deriv (fun t ↦ g1 * t + g2 * t ^ 2 / 2 + g3 * t ^ 3 / 6) (-b) = g1 - b * g2 + b ^ 2 * g3 / 2 := by
  have hder : HasDerivAt (fun t ↦ g1 * t + g2 * t ^ 2 / 2 + g3 * t ^ 3 / 6) _ (-b) :=
    (((hasDerivAt_id' _).const_mul g1).fun_add ((((hasDerivAt_id' _).fun_pow 2).const_mul g2).div_const 2)).fun_add ((((hasDerivAt_id' _).fun_pow 3).const_mul g3).div_const 6)
  rw [hder.deriv]
  ring

/-- The derivative of a cell's log-average weight ln(1 − p + p·exp(t)) with respect to the occupancy a = p equals exp(t) − 1 at p = 0. -/
theorem cell_log_weight_slope_at_zero_occupancy (t : ℝ) :
    deriv (fun a ↦ log (1 - a + a * exp t)) 0 = exp t - 1 := by
  have hder : HasDerivAt (fun a ↦ log (1 - a + a * exp t)) _ 0 :=
    (((hasDerivAt_id' _).const_sub 1).fun_add ((hasDerivAt_id' _).mul_const (exp t))).log (by positivity)
  rw [hder.deriv]
  ring

/-- The derivative of a cell's log-average weight ln(q + (1 − q)·exp(t)) with respect to the vacancy probability a = q equals −(1 − exp(−t)) at q = 0. -/
theorem cell_log_weight_slope_at_zero_vacancy (t : ℝ) :
    deriv (fun a ↦ log (a + (1 - a) * exp t)) 0 = -(1 - exp (-t)) := by
  have hder : HasDerivAt (fun a ↦ log (a + (1 - a) * exp t)) _ 0 :=
    ((hasDerivAt_id' _).fun_add (((hasDerivAt_id' _).const_sub 1).mul_const (exp t))).log (by positivity)
  rw [hder.deriv]
  simp only [Real.exp_add, Real.exp_sub, Real.exp_neg]
  field_simp
  ring

/-- With K truncated after third order, the exponent K(−2β) − 2K(−β) in the relative variance of the weight equals β²κ₂ − β³κ₃. This is stated for positive β, κ₁, κ₂ and κ₃. -/
theorem weight_variance_exponent_from_three_cumulants (b g1 g2 g3 : ℝ) (hb : 0 < b) (hg1 : 0 < g1) (hg2 : 0 < g2) (hg3 : 0 < g3) :
    g1 * ((-2) * b) + g2 * ((-2) * b) ^ 2 / 2 + g3 * ((-2) * b) ^ 3 / 6 - 2 * (g1 * (-b) + g2 * (-b) ^ 2 / 2 + g3 * (-b) ^ 3 / 6) = b ^ 2 * g2 - b ^ 3 * g3 := by
  ring

end CumulantExpansionOfAFreeEnergy
